import Mathlib

/-!
# Two calculation steps for the Kelbg potential and the Coulomb cusp

Two charges at temperature T interact through V = gs/r, where gs = q₁q₂/(4πε₀ε). The pair action u is minus the logarithm of their density matrix relative to a free pair's. Its first order, giving the Kelbg potential, averages V over free paths.

In the first theorem, r and p are one Cartesian coordinate of a path's start and end, and y is that coordinate at the fraction sv of imaginary time.

In the second, r is the separation, ms the reduced mass and hb is ħ. The pair density, normalised at contact, is modelled as (1 + ms·gs·r/hb² + p·r²)² + w·r². The bracket is an s-wave radial function with Kato's cusp slope assumed and quadratic coefficient p; w·r² represents higher angular momenta. Minus the logarithm of this density is u up to a constant.
-/

open Real

namespace TwoCalculationStepsForTheKelbg

/-- For positive y, r, p and sv with sv ≠ 1, the combination (y − r)²/sv + (p − y)²/(1 − sv) − (p − r)² from the Gaussian exponents of a free path equals (y − d)²/(sv(1 − sv)), where d = (1 − sv)·r + sv·p. -/
theorem free_path_exponent_complete_square (y r p sv : ℝ) (hy : 0 < y) (hr : 0 < r) (hp : 0 < p) (hsv : 0 < sv) (hne : 1 - sv ≠ 0)
    (hne1 : sv * (1 - sv) ≠ 0) :
    (y - r) ^ 2 / sv + (p - y) ^ 2 / (1 - sv) - (p - r) ^ 2 = (y - ((1 - sv) * r + sv * p)) ^ 2 / (sv * (1 - sv)) := by
  field_simp
  ring

/-- For repulsive coupling gs > 0 and positive ms, hb, p and w, minus the logarithm of the model pair density has the derivative −2·ms·gs/hb² with respect to r at r = 0, independent of p and w. -/
theorem model_pair_action_slope_at_contact (w ms hb gs p : ℝ) (hw : 0 < w) (hms : 0 < ms) (hhb : 0 < hb) (hgs : 0 < gs) (hp : 0 < p) :
    deriv (fun r ↦ -log ((1 + ms * gs * r / hb ^ 2 + p * r ^ 2) ^ 2 + w * r ^ 2)) 0 = (-2) * ms * gs / hb ^ 2 := by
  have hder : HasDerivAt (fun r ↦ -log ((1 + ms * gs * r / hb ^ 2 + p * r ^ 2) ^ 2 + w * r ^ 2)) _ 0 :=
    ((((((((hasDerivAt_id' _).const_mul (ms * gs)).div_const (hb ^ 2)).const_add 1).fun_add (((hasDerivAt_id' _).fun_pow 2).const_mul p)).fun_pow 2).fun_add (((hasDerivAt_id' _).fun_pow 2).const_mul w)).log (by positivity)).fun_neg
  rw [hder.deriv]
  ring

end TwoCalculationStepsForTheKelbg
